import Mathlib

/-!
# Cubic conditions for the pseudo-Brewster angle and for an ellipsometric phase of 90°

A monochromatic plane wave falls from vacuum at angle θ on a flat, homogeneous, isotropic, non-magnetic half-space with relative permittivity ε = a + ib. The theorems take a > 0, with b > 0 (absorbing) or b = 0 (transparent). The symbols are u = sin²θ, t = 1/u and Pg = |ε|² = a² + b².

Two consequences of the Fresnel coefficients, for b > 0 and |ε − 1| > 1, are taken as given. The ellipsometric phase Δ equals 90° where (1 − u)|ε − u| = u². Squaring leads to the cubic Gg = (Pg − 2au)(1 − u)² + u² − 2u³. The pseudo-Brewster angle, where the reflectance for p-polarised light is least, instead satisfies F(u) = 0, with F(u) = Pg(1 − u)² − 3u² + 2u³(1 + a/Pg). The theorems are algebraic identities for these two cubics.
-/

open Real

namespace CubicConditionsForThePseudoBrewster

/-- The difference (1 − u)²|ε − u|² − u⁴ between the squared sides of the condition for Δ = 90° equals the cubic Gg; the quartic terms cancel. -/
theorem squared_ninety_degree_phase_condition_is_cubic (u a b Pg Gg : ℝ) (hu : 0 < u) (ha : 0 < a) (hb : 0 < b) (ePg : Pg = a ^ 2 + b ^ 2)
    (eGg : Gg = (Pg - 2 * a * u) * (1 - u) ^ 2 + u ^ 2 - 2 * u ^ 3) :
    (1 - u) ^ 2 * ((a - u) ^ 2 + b ^ 2) - u ^ 4 = Gg := by
  subst eGg ePg
  ring

/-- For real permittivity ε = a, the cubic for Δ = 90° is the product of the Brewster factor a − (a + 1)u and (1 − u)(a − u) + u². -/
theorem ninety_degree_phase_cubic_factorises_for_real_permittivity (u a : ℝ) (hu : 0 < u) (ha : 0 < a) :
    (a ^ 2 + 0 ^ 2 - 2 * a * u) * (1 - u) ^ 2 + u ^ 2 - 2 * u ^ 3 = (a - (a + 1) * u) * ((1 - u) * (a - u) + u ^ 2) := by
  ring

/-- In the variable t = 1/u, the pseudo-Brewster cubic satisfies t³F(1/t) = |ε|²t(t − 1)² − 3t + 2 + 2a/|ε|². -/
theorem pseudo_brewster_cubic_in_reciprocal_variable (a b t Pg : ℝ) (ha : 0 < a) (hb : 0 < b) (ht : 0 < t) (ePg : Pg = a ^ 2 + b ^ 2) :
    t ^ 3 * ((a ^ 2 + b ^ 2) * (1 - 1 / t) ^ 2 - 3 * (1 / t) ^ 2 + 2 * (1 / t) ^ 3 * (1 + a / (a ^ 2 + b ^ 2))) = Pg * t * (t - 1) ^ 2 - 3 * t + 2 + 2 * a / Pg := by
  subst ePg
  field_simp
  ring

/-- At grazing incidence, u = 1, the pseudo-Brewster cubic F has the value (1 − |ε − 1|²)/|ε|². -/
theorem pseudo_brewster_cubic_value_at_grazing_incidence (a b Pg : ℝ) (ha : 0 < a) (hb : 0 < b) (ePg : Pg = a ^ 2 + b ^ 2) :
    (a ^ 2 + b ^ 2) * (1 - 1) ^ 2 - 3 * 1 ^ 2 + 2 * 1 ^ 3 * (1 + a / (a ^ 2 + b ^ 2)) = (1 - ((a - 1) ^ 2 + b ^ 2)) / Pg := by
  subst ePg
  field_simp
  ring

/-- For real permittivity ε = a, the pseudo-Brewster cubic F is the product of the Brewster factor 1 − u − u/a and a²(1 − u) + au − 2u². -/
theorem pseudo_brewster_cubic_factorises_for_real_permittivity (u a : ℝ) (hu : 0 < u) (ha : 0 < a) (hne : a ^ 2 + 0 ^ 2 ≠ 0) :
    (a ^ 2 + 0 ^ 2) * (1 - u) ^ 2 - 3 * u ^ 2 + 2 * u ^ 3 * (1 + a / (a ^ 2 + 0 ^ 2)) = (1 - u - u / a) * (a ^ 2 * (1 - u) + a * u - 2 * u ^ 2) := by
  field_simp
  ring

end CubicConditionsForThePseudoBrewster
